import Mathlib

/-!
# Magnetisation of a spheroid and the sample-shape term of the NMR shielding

A spheroidal insulator, such as a sample of ice, sits in vacuum in a uniform field B₀ along its symmetry axis. SI units are used. In the theorems, k is the scalar volume susceptibility χ and Nn is the demagnetising factor N.

The premises are that the magnetisation M is uniform, that M = χH with interior field H = B₀/μ₀ − NM, and that the macroscopic induced field is B_ind = μ₀M(1 − N). The shielding σ is defined by B_ind = −σB₀; only its macroscopic, shape-dependent part is considered here.

The expression k/(1 + Nn·k) stands for the reduced magnetisation μ₀M/B₀. The total macroscopic interior field B₀ + B_ind, divided by B₀, is then (1 + k)/(1 + Nn·k), so the macroscopic shielding is 1 − (1 + k)/(1 + Nn·k).
-/

open Real

namespace MagnetisationOfASpheroidAndThe

/-- For positive susceptibility χ and positive demagnetising factor N, the value μ₀M/B₀ = χ/(1 + Nχ) satisfies the self-consistency condition χ(1 − N·μ₀M/B₀) = μ₀M/B₀. -/
theorem reduced_magnetisation_is_self_consistent (k Nn : ℝ) (hk : 0 < k) (hNn : 0 < Nn) :
    k * (1 - Nn * k / (1 + Nn * k)) = k / (1 + Nn * k) := by
  field_simp
  ring

/-- For a positive demagnetising factor N, the derivative of the macroscopic shielding 1 − (1 + χ)/(1 + Nχ) with respect to χ, taken at χ = 0, is −(1 − N). -/
theorem shape_shielding_slope_at_zero_susceptibility (Nn : ℝ) (hNn : 0 < Nn) (hne : 1 + Nn * 0 ≠ 0) :
    deriv (fun k ↦ 1 - (1 + k) / (1 + Nn * k)) 0 = -(1 - Nn) := by
  have hder : HasDerivAt (fun k ↦ 1 - (1 + k) / (1 + Nn * k)) _ 0 :=
    (((hasDerivAt_id' _).const_add 1).fun_div (((hasDerivAt_id' _).const_mul Nn).const_add 1) (by positivity)).const_sub 1
  rw [hder.deriv]
  ring

end MagnetisationOfASpheroidAndThe
